import Mathlib

/-!
# Hydrogen pairing on the dimers of a SiGe(100) surface

Hydrogen atoms on a SiGe(100) surface are modelled as occupying independent dimers with two equivalent sites each. The hydrogen is equilibrated among the dimers, and all dimers share one pairing energy e, which is positive when one doubly occupied dimer plus one empty dimer lies lower by e than two singly occupied dimers. The symbol t is the coverage per site, and q = exp(e/(k_B T)) is the pairing factor at temperature T, with k_B the Boltzmann constant. The fractions of dimers holding one and two H atoms are n1 and n2. Sq stands for the square root √(1 + 4(q − 1)t(1 − t)), which appears in the closed forms of both fractions.
-/

open Real

namespace HydrogenPairingOnTheDimersOf

/-- With the closed forms for the fractions of singly and doubly occupied dimers, the doubly occupied fraction plus half the singly occupied fraction equals the coverage per site. -/
theorem coverage_from_closed_form_dimer_fractions (q t Sq n1 n2 : ℝ) (hq : 0 < q) (ht : 0 < t) (hne : Sq + 1 ≠ 0)
    (eSq : Sq = √(1 + 4 * (q - 1) * t * (1 - t))) (en1 : n1 = 4 * t * (1 - t) / (Sq + 1))
    (en2 : n2 = t * (Sq - 1 + 2 * t) / (Sq + 1)) :
    n2 + n1 / 2 = t := by
  subst en2 en1 eSq
  field_simp
  ring

/-- For zero pairing energy (q = 1), the closed form for the fraction of doubly occupied dimers equals the square of the coverage. -/
theorem doubly_occupied_fraction_without_pairing_eq_coverage_sq (t : ℝ) (ht : 0 < t) (hne : √(1 + 4 * (1 - 1) * t * (1 - t)) + 1 ≠ 0) :
    t * (√(1 + 4 * (1 - 1) * t * (1 - t)) - 1 + 2 * t) / (√(1 + 4 * (1 - 1) * t * (1 - t)) + 1) = t ^ 2 := by
  simp
  ring

end HydrogenPairingOnTheDimersOf
